import Mathlib

/-!
# The anisotropic Kondo model: phase shift, scaling dimension, level width and Zeeman shift

A spin-1/2 impurity couples to right-moving electrons (anisotropic Kondo model, ħ = 1) with velocity v and density of states rho = 1/(2πv) per spin and length. Jz and Jp are the longitudinal and transverse exchange couplings. The contact is smeared over a length a, giving the cutoff v/a, assumed large. Crossing the impurity potential, of integrated strength ±Jz/4, multiplies a wave by exp(∓2i·dl), defining the phase shift dl = Jz/(8v). After bosonisation with spin field φ, p stands for ∂ₓφ; the electron spin density is √2·p/(4π) and the kinetic energy density v·p²/(4π). A unitary rotation removes the longitudinal coupling, leaving the spin-flip factor exp(iκφ(0)), κ = √2 − 2√2·dl/π. At the Toulouse point, κ = 1, the model becomes a resonant level with hybridisation Vh = Jp/√(8πa). The Zeeman energy hz enters as −hz·S_z for the impurity spin S_z, and likewise for the electrons.
-/

open Real

namespace TheAnisotropicKondoModelPhaseShift

/-- The phase shift, half of the phase Jz/(4v) acquired in crossing the impurity, equals π·rho·Jz/4. -/
theorem phase_shift_in_terms_of_density_of_states (v Jz rho : ℝ) (hv : 0 < v) (hJz : 0 < Jz) (erho : rho = 1 / (2 * π * v)) :
    Jz / (4 * v) / 2 = π * rho * Jz / 4 := by
  subst erho
  field_simp

/-- With Jz = 8v·dl, the coefficient Jz·√2/(4π) of S_z ∂ₓφ(0) in the bosonised Hamiltonian equals 2√2·v·dl/π. -/
theorem longitudinal_coupling_in_terms_of_phase_shift (v dl : ℝ) (hv : 0 < v) (hdl : 0 < dl) :
    8 * v * dl * √2 / (4 * π) = 2 * √2 * v * dl / π := by
  ring

/-- For κ = √2 − 2√2·dl/π, the scaling dimension κ²/2 of the spin-flip operator equals (1 − 2·dl/π)². -/
theorem spin_flip_scaling_dimension_in_terms_of_phase_shift (dl : ℝ) (hdl : 0 < dl) :
    (√2 - 2 * √2 * dl / π) ^ 2 / 2 = (1 - 2 * dl / π) ^ 2 := by
  grind

/-- The half-width π·rho·Vh² of the resonant level equals (π/4)(rho·Jp)² times the cutoff v/a. -/
theorem level_width_in_terms_of_transverse_coupling (v a Jp Vh rho : ℝ) (hv : 0 < v) (ha : 0 < a) (hJp : 0 < Jp)
    (eVh : Vh = Jp / √(8 * π * a)) (erho : rho = 1 / (2 * π * v)) :
    π * rho * Vh ^ 2 = π / 4 * (rho * Jp) ^ 2 * v / a := by
  subst erho eVh
  field_simp
  rw [Real.sq_sqrt (by positivity)]
  ring

/-- With the normalisation factor 4π²/3, the ratio of the free band's susceptibility rho/2 (in units of (gμ_B)²) to its specific-heat coefficient 2π²·rho/3 (with k_B = 1) equals 1. -/
theorem free_band_wilson_ratio_eq_one (v rho : ℝ) (hv : 0 < v) (erho : rho = 1 / (2 * π * v)) :
    4 * π ^ 2 / 3 * (rho / 2) / (2 * π ^ 2 * rho / 3) = 1 := by
  subst erho
  field_simp
  ring

/-- Replacing p by p + hz/(√2·v) in the kinetic plus Zeeman energy density of the electrons gives the kinetic term v·p²/(4π) plus the constant Pauli energy density −rho·hz²/4. -/
theorem field_shift_turns_band_zeeman_term_into_pauli_energy (v hz p rho : ℝ) (hv : 0 < v) (hhz : 0 < hz) (erho : rho = 1 / (2 * π * v)) :
    v * (p + hz / (√2 * v)) ^ 2 / (4 * π) - hz * √2 * (p + hz / (√2 * v)) / (4 * π) = v * p ^ 2 / (4 * π) - rho * hz ^ 2 / 4 := by
  subst erho
  grind

/-- The contribution of the shift hz/(√2·v) of ∂ₓφ to the longitudinal term, added to the impurity's own Zeeman coefficient −hz, gives −hz·(1 − 2·dl/π) as the coefficient of S_z. -/
theorem effective_impurity_field_after_shift (v dl hz : ℝ) (hv : 0 < v) (hdl : 0 < dl) (hhz : 0 < hz) :
    2 * √2 * v * dl / π * hz / (√2 * v) - hz = (-hz) * (1 - 2 * dl / π) := by
  field_simp
  ring

end TheAnisotropicKondoModelPhaseShift
